import Mathlib

/-!
# Sliding speed and a saturating rate law in chemical-mechanical polishing

Pad and wafer rotate rigidly in the same sense about fixed parallel axes. Here sp is their common angular velocity when the speeds match, es the distance from platen axis to wafer centre, rs a wafer point's distance from that centre, and t its angle from the direction pointing from platen axis to wafer centre.

The saturating law for the removal rate R at sliding speed V assumes a chemical step in series with a mechanical step: 1/R = 1/R_c + 1/(κV). The constants are chosen as R_c = K/(1 − m) and κV* = K/m, where K is the rate at the reference speed V* and m is the exponent of the power law K(V/V*)^m used for comparison (0 < m < 1 in the model). With u = ln(V/V*), this gives K/R_c = 1 − m and κV/K = exp(u)/m.
-/

open Real

namespace SlidingSpeedAndASaturatingRate

/-- When wafer and platen turn at the same angular velocity sp, the squared components of the sliding velocity at a wafer point sum to (sp·es)², independently of rs and t. -/
theorem sliding_speed_sq_uniform_at_matched_rotation (sp es rs t : ℝ) (hsp : 0 < sp) (hes : 0 < es) (hrs : 0 < rs) :
    ((sp - sp) * rs * sin t) ^ 2 + (sp * (es + rs * cos t) - sp * rs * cos t) ^ 2 = (sp * es) ^ 2 := by
  ring

/-- For m > 0 and nonzero denominators, the relative rate R/K of the two steps in series, 1/(1 − m + 1/(exp(u)/m)), equals 1/(1 − m + m·exp(−u)). -/
theorem series_rate_in_terms_of_log_speed (u m : ℝ) (hm : 0 < m) (hne : 1 - m + 1 / (exp u / m) ≠ 0)
    (hne1 : 1 - m + m * exp (-u) ≠ 0) :
    1 / (1 - m + 1 / (exp u / m)) = 1 / (1 - m + m * exp (-u)) := by
  simp only [Real.exp_add, Real.exp_sub, Real.exp_neg]
  field_simp

/-- For m > 0, the relative saturating rate 1/(1 − m + m·exp(−u)) has derivative m with respect to the logarithmic speed u at the reference speed, u = 0. -/
theorem saturating_rate_slope_at_reference_speed (m : ℝ) (hm : 0 < m) (hne : 1 - m + m * exp (-0) ≠ 0) :
    deriv (fun u ↦ 1 / (1 - m + m * exp (-u))) 0 = m := by
  have hder : HasDerivAt (fun u ↦ 1 / (1 - m + m * exp (-u))) _ 0 :=
    (hasDerivAt_const _ 1).fun_div (((hasDerivAt_id' _).fun_neg.exp.const_mul m).const_add (1 - m)) (by positivity)
  rw [hder.deriv]
  norm_num

end SlidingSpeedAndASaturatingRate
